import Mathlib

/-!
# Conformal filling of a tapered trench: loss of the floor and rise of the notch

A symmetric trench of depth Hs has a flat floor of original width bs and plane walls tilted outward from the vertical by the angle th. From time t = 0, metal grows normal to every face at speed vs. At height y above the original floor, the gap between the wall lines is g(y,t) = bs + 2·y·tan th − 2·vs·t/cos th. The floor rises to height vs·t and has width w(t) = bs − 2·vs·t·(1 − sin th)/cos th. It is assumed to disappear below Hs, at time tss = bs·cos th/(2·vs·(1 − sin th)). The wall lines intersect at height yAs = (vs·t − bs·cos th/2)/sin th, the apex of the notch after tss. The closing time at height y is tcs = (y·sin th + bs·cos th/2)/vs. Ignoring the floor's rise gives the wrong disappearance time tWs = bs·cos th/(2·vs).
-/

open Real

namespace ConformalFillingOfATaperedTrench

/-- At time t, the gap between the wall lines at the height vs·t of the risen floor, minus the gap at height 0, equals 2·vs·t·tan th. -/
theorem gap_at_risen_floor_minus_gap_at_original_floor (th bs vs t : ℝ) (hth : 0 < th) (hbs : 0 < bs) (hvs : 0 < vs) (ht : 0 < t)
    (hne : cos th ≠ 0) :
    bs + 2 * (vs * t) * tan th - 2 * vs * t / cos th - (bs + 2 * 0 * tan th - 2 * vs * t / cos th) = 2 * vs * t * tan th := by
  ring

/-- The time derivative of the floor width is the constant −2·vs·(1 − sin th)/cos th. -/
theorem floor_width_rate_of_change (th bs vs t : ℝ) (hth : 0 < th) (hbs : 0 < bs) (hvs : 0 < vs) (ht : 0 < t)
    (hne : cos th ≠ 0) :
    deriv (fun t ↦ bs - 2 * vs * t * (1 - sin th) / cos th) t = (-2) * vs * (1 - sin th) / cos th := by
  have hder : HasDerivAt (fun t ↦ bs - 2 * vs * t * (1 - sin th) / cos th) _ t :=
    ((((hasDerivAt_id' _).const_mul (2 * vs)).mul_const (1 - sin th)).div_const (cos th)).const_sub bs
  rw [hder.deriv]
  ring

/-- The floor width is zero at time tss, stated with bs added to both sides. -/
theorem floor_width_vanishes_at_disappearance_time (th bs vs tss : ℝ) (hth : 0 < th) (hbs : 0 < bs) (hvs : 0 < vs)
    (hne : 2 * vs * (1 - sin th) ≠ 0) (hne1 : cos th ≠ 0)
    (etss : tss = bs * cos th / (2 * vs * (1 - sin th))) :
    bs - 2 * vs * tss * (1 - sin th) / cos th + bs = bs := by
  subst etss
  grind

/-- The apex height yAs equals the floor height at tss, namely vs·tss, plus vs·(t − tss)/sin th. -/
theorem apex_height_from_disappearance_time (th bs vs t tss yAs : ℝ) (hth : 0 < th) (hbs : 0 < bs) (hvs : 0 < vs) (ht : 0 < t)
    (hne : 2 * vs * (1 - sin th) ≠ 0) (hne1 : sin th ≠ 0)
    (etss : tss = bs * cos th / (2 * vs * (1 - sin th)))
    (eyAs : yAs = (vs * t - bs * cos th / 2) / sin th) :
    yAs = vs * tss + vs * (t - tss) / sin th := by
  subst eyAs etss
  grind

/-- At time tss, the apex height equals the height vs·tss of the risen floor. -/
theorem apex_starts_at_height_of_risen_floor (th bs vs tss : ℝ) (hth : 0 < th) (hbs : 0 < bs) (hvs : 0 < vs)
    (hne : 2 * vs * (1 - sin th) ≠ 0) (hne1 : sin th ≠ 0)
    (etss : tss = bs * cos th / (2 * vs * (1 - sin th))) :
    (vs * tss - bs * cos th / 2) / sin th = vs * tss := by
  subst etss
  grind

/-- At the closing time tcs for the height y, the wall lines intersect at exactly that height. -/
theorem apex_reaches_height_at_closing_time (th bs vs y tcs : ℝ) (hth : 0 < th) (hbs : 0 < bs) (hvs : 0 < vs) (hy : 0 < y)
    (hne : sin th ≠ 0) (etcs : tcs = (y * sin th + bs * cos th / 2) / vs) :
    (vs * tcs - bs * cos th / 2) / sin th = y := by
  subst etcs
  field_simp
  ring

/-- The derivative of the closing time with respect to the height y is sin th/vs. -/
theorem closing_time_derivative_with_height (th bs vs y : ℝ) (hth : 0 < th) (hbs : 0 < bs) (hvs : 0 < vs) (hy : 0 < y) :
    deriv (fun y ↦ (y * sin th + bs * cos th / 2) / vs) y = sin th / vs := by
  have hder : HasDerivAt (fun y ↦ (y * sin th + bs * cos th / 2) / vs) _ y :=
    (((hasDerivAt_id' _).mul_const (sin th)).add_const (bs * cos th / 2)).div_const vs
  rw [hder.deriv]
  ring

/-- The closing time at the height Hs of the trench mouth, minus the time tss at which the floor disappears, equals (Hs − vs·tss)·sin th/vs. -/
theorem duration_of_closing (th bs vs Hs tss : ℝ) (hth : 0 < th) (hbs : 0 < bs) (hvs : 0 < vs) (hHs : 0 < Hs)
    (hne : 2 * vs * (1 - sin th) ≠ 0) (etss : tss = bs * cos th / (2 * vs * (1 - sin th))) :
    (Hs * sin th + bs * cos th / 2) / vs - tss = (Hs - vs * tss) * sin th / vs := by
  subst etss
  grind

/-- The relative error of the wrong time tWs with respect to tss is −sin th. -/
theorem relative_error_of_wrong_disappearance_time (th bs vs tWs tss : ℝ) (hth : 0 < th) (hbs : 0 < bs) (hvs : 0 < vs)
    (hne : 2 * vs * (1 - sin th) ≠ 0) (hne1 : tss ≠ 0) (etWs : tWs = bs * cos th / (2 * vs))
    (etss : tss = bs * cos th / (2 * vs * (1 - sin th))) :
    (tWs - tss) / tss = -sin th := by
  subst etss etWs
  grind

/-- At the wrong disappearance time tWs, the floor has width bs·sin th. -/
theorem floor_width_at_wrong_disappearance_time (th bs vs tWs : ℝ) (hth : 0 < th) (hbs : 0 < bs) (hvs : 0 < vs) (hne : cos th ≠ 0)
    (etWs : tWs = bs * cos th / (2 * vs)) :
    bs - 2 * vs * tWs * (1 - sin th) / cos th = bs * sin th := by
  subst etWs
  field_simp
  ring

/-- The height yAs at which the wall lines intersect equals vs·(t − tWs)/sin th, a linear function of time that is zero at tWs. -/
theorem wall_intersection_height_from_wrong_time (th bs vs t tWs yAs : ℝ) (hth : 0 < th) (hbs : 0 < bs) (hvs : 0 < vs) (ht : 0 < t)
    (hne : sin th ≠ 0) (etWs : tWs = bs * cos th / (2 * vs))
    (eyAs : yAs = (vs * t - bs * cos th / 2) / sin th) :
    yAs = vs * (t - tWs) / sin th := by
  subst eyAs etWs
  field_simp

/-- The floor height vs·t minus the height yAs at which the wall lines intersect equals vs·(1 − sin th)·(tss − t)/sin th. -/
theorem floor_height_minus_wall_intersection_height (th bs vs t tss yAs : ℝ) (hth : 0 < th) (hbs : 0 < bs) (hvs : 0 < vs) (ht : 0 < t)
    (hne : 2 * vs * (1 - sin th) ≠ 0) (hne1 : sin th ≠ 0)
    (etss : tss = bs * cos th / (2 * vs * (1 - sin th)))
    (eyAs : yAs = (vs * t - bs * cos th / 2) / sin th) :
    vs * t - yAs = vs * (1 - sin th) * (tss - t) / sin th := by
  subst eyAs etss
  grind

end ConformalFillingOfATaperedTrench
